import Mathlib

/-!
# Transmission slope of a Lorentzian microdisk modulator

A microdisk with one travelling mode is coupled to a lossless bus waveguide, without backscattering. In the steady state its power transmission is 1 − Am/(1 + x²). Here Am is the notch depth: four times the product of the energy decay rates through disk loss and into the bus, divided by the square of their sum. The scaled detuning x is twice the difference (angular laser frequency minus angular resonance frequency), divided by the total energy decay rate. The vacuum wavelength of the laser is lam, the vacuum wavelength of the resonance is lr, and Qs is the loaded quality factor, the angular resonance frequency divided by the total energy decay rate. Shifting the resonance leaves Qs and Am unchanged. Angular frequencies are written as 2π divided by the wavelength, with the speed of light set to 1.
-/

open Real

namespace TransmissionSlopeOfALorentzianMicrodisk

/-- The scaled detuning, formed from the angular frequencies of laser and resonance, equals 2 Qs (lr − lam)/lam. -/
theorem scaled_detuning_in_wavelengths (lam lr Qs : ℝ) (hlam : 0 < lam) (hlr : 0 < lr) (hQs : 0 < Qs) :
    2 * (2 * π / lam - 2 * π / lr) / (2 * π / lr / Qs) = 2 * Qs * (lr - lam) / lam := by
  field_simp

/-- For a fixed resonance, the two laser wavelengths at half depth, lr/(1 − 1/(2 Qs)) and lr/(1 + 1/(2 Qs)), differ by lr/Qs divided by 1 − 1/(4 Qs²). -/
theorem half_depth_separation_in_laser_scan (lr Qs : ℝ) (hlr : 0 < lr) (hQs : 0 < Qs) (hne : 1 - 1 / (2 * Qs) ≠ 0)
    (hne1 : 1 - 1 / (4 * Qs ^ 2) ≠ 0) :
    lr / (1 - 1 / (2 * Qs)) - lr / (1 + 1 / (2 * Qs)) = lr / Qs / (1 - 1 / (4 * Qs ^ 2)) := by
  grind

/-- The factor 1/(1 − 1/(4 Qs²)), which is the ratio of the laser-scan width to lr/Qs, exceeds 1 by 1/(4 Qs² − 1). -/
theorem relative_excess_of_scan_width (Qs : ℝ) (hQs : 0 < Qs) (hne : 1 - 1 / (4 * Qs ^ 2) ≠ 0) (hne1 : 4 * Qs ^ 2 - 1 ≠ 0) :
    1 / (1 - 1 / (4 * Qs ^ 2)) - 1 = 1 / (4 * Qs ^ 2 - 1) := by
  field_simp
  ring

/-- At positive scaled detuning x, the derivative of the transmission with respect to x is 2 Am x/(1 + x²)². -/
theorem deriv_transmission_wrt_scaled_detuning (x Am : ℝ) (hx : 0 < x) (hAm : 0 < Am) :
    deriv (fun x ↦ 1 - Am / (1 + x ^ 2)) x = 2 * Am * x / (1 + x ^ 2) ^ 2 := by
  have hder : HasDerivAt (fun x ↦ 1 - Am / (1 + x ^ 2)) _ x :=
    ((hasDerivAt_const _ Am).fun_div (((hasDerivAt_id' _).fun_pow 2).const_add 1) (by positivity)).const_sub 1
  rw [hder.deriv]
  ring

/-- At the scaled detuning 1/√3, the transmission is 1 − 3 Am/4. -/
theorem transmission_at_inv_sqrt_three_detuning (Am : ℝ) (hAm : 0 < Am) :
    1 - Am / (1 + (1 / √3) ^ 2) = 1 - 3 * Am / 4 := by
  simp
  ring

/-- When the resonance wavelength exceeds the laser wavelength by lam/(2√3 Qs), the derivative of the transmission with respect to the resonance wavelength is 3√3 Am Qs/(4 lam). -/
theorem transmission_slope_at_bias_wavelength (Am lam Qs : ℝ) (hAm : 0 < Am) (hlam : 0 < lam) (hQs : 0 < Qs)
    (hne : 1 + (2 * Qs * (lam + lam / (2 * √3 * Qs) - lam) / lam) ^ 2 ≠ 0) :
    deriv (fun lr ↦ 1 - Am / (1 + (2 * Qs * (lr - lam) / lam) ^ 2)) (lam + lam / (2 * √3 * Qs)) = 3 * √3 * Am * Qs / (4 * lam) := by
  have hder : HasDerivAt (fun lr ↦ 1 - Am / (1 + (2 * Qs * (lr - lam) / lam) ^ 2)) _ (lam + lam / (2 * √3 * Qs)) :=
    ((hasDerivAt_const _ Am).fun_div ((((((hasDerivAt_id' _).sub_const lam).const_mul (2 * Qs)).div_const lam).fun_pow 2).const_add 1) (by positivity)).const_sub 1
  rw [hder.deriv]
  grind

/-- The derivative of the transmission with respect to x at the half-depth point x = 1, divided by 3√3 Am/8, the value of this derivative at x = 1/√3, is 4/(3√3). -/
theorem half_depth_slope_ratio (Am : ℝ) (hAm : 0 < Am) :
    deriv (fun x ↦ 1 - Am / (1 + x ^ 2)) 1 / (3 * √3 * Am / 8) = 4 / (3 * √3) := by
  have hder : HasDerivAt (fun x ↦ 1 - Am / (1 + x ^ 2)) _ 1 :=
    ((hasDerivAt_const _ Am).fun_div (((hasDerivAt_id' _).fun_pow 2).const_add 1) (by positivity)).const_sub 1
  rw [hder.deriv]
  field_simp
  ring

end TransmissionSlopeOfALorentzianMicrodisk
